import Mathlib

/-!
# The Levin relation and pore compliance in a filled resin

A composite consists of filler bonded to resin, both isotropic and linearly elastic. Their bulk moduli are kf and km, their linear expansion coefficients af and am; gm is the resin's shear modulus, cv the filler volume fraction, and ds = 1/km − 1/kf. The Levin relation estimates the composite's linear expansion coefficient from jk, the reciprocal of its effective bulk modulus.

Porous resin is modelled as a space-filling assemblage of hollow spheres; pores occupy the fraction ph of its volume. In a sphere's wall, the radial displacement at radius r is Cc·r + Bc/r², with constants Cc and Bc. The porous resin's reciprocal bulk modulus, taken as given, is jps = (1/km + 3·ph/(4·gm))/(1 − ph). The factor lams = (1 + 3·km/(4·gm))/(1 − km/kf) scales the pore correction to the Levin relation.
-/

open Real

namespace TheLevinRelationAndPoreCompliance

/-- The Levin estimate written from the filler's constants, af + (am − af)(jk − 1/kf)/ds, equals the same expression with the roles of filler and resin exchanged. -/
theorem levin_filler_form_eq_resin_form (km kf am af jk ds : ℝ) (hkm : 0 < km) (hkf : 0 < kf) (ham : 0 < am) (haf : 0 < af)
    (hjk : 0 < jk) (hne : ds ≠ 0) (hne1 : 1 / kf - 1 / km ≠ 0) (eds : ds = 1 / km - 1 / kf) :
    af + (am - af) * (jk - 1 / kf) / ds = am + (af - am) * (jk - 1 / km) / (1 / kf - 1 / km) := by
  subst eds
  grind

/-- At the Reuss value cv/kf + (1 − cv)/km of the reciprocal bulk modulus, the Levin estimate equals the volume-weighted mean cv·af + (1 − cv)·am of the expansion coefficients. -/
theorem levin_at_reuss_modulus_eq_rule_of_mixtures (km kf am af cv ds : ℝ) (hkm : 0 < km) (hkf : 0 < kf) (ham : 0 < am) (haf : 0 < af)
    (hcv : 0 < cv) (hne : ds ≠ 0) (eds : ds = 1 / km - 1 / kf) :
    af + (am - af) * (cv / kf + (1 - cv) / km - 1 / kf) / ds = cv * af + (1 - cv) * am := by
  subst eds
  grind

/-- For the radial displacement u = Cc·r + Bc/r² with positive Cc and Bc, the volume strain r⁻²·d(r²u)/dr equals 3·Cc at every radius r > 0. -/
theorem radial_displacement_has_uniform_volume_strain (r Cc Bc : ℝ) (hr : 0 < r) (hCc : 0 < Cc) (hBc : 0 < Bc) :
    deriv (fun r ↦ r ^ 2 * (Cc * r + Bc / r ^ 2)) r / r ^ 2 = 3 * Cc := by
  have hder : HasDerivAt (fun r ↦ r ^ 2 * (Cc * r + Bc / r ^ 2)) _ r :=
    ((hasDerivAt_id' _).fun_pow 2).fun_mul (((hasDerivAt_id' _).const_mul Cc).fun_add ((hasDerivAt_const _ Bc).fun_div ((hasDerivAt_id' _).fun_pow 2) (by positivity)))
  rw [hder.deriv]
  field_simp
  ring

/-- The difference jps − 1/kf between the reciprocal bulk moduli of porous resin and filler equals its pore-free value ds multiplied by 1 + lams·ph/(1 − ph). -/
theorem porous_resin_filler_compliance_difference (km gm kf ph ds jps lams : ℝ) (hkm : 0 < km) (hgm : 0 < gm) (hkf : 0 < kf) (hph : 0 < ph)
    (hne : 1 - ph ≠ 0) (hne1 : 1 - km / kf ≠ 0) (eds : ds = 1 / km - 1 / kf)
    (ejps : jps = (1 / km + 3 * ph / (4 * gm)) / (1 - ph))
    (elams : lams = (1 + 3 * km / (4 * gm)) / (1 - km / kf)) :
    jps - 1 / kf = ds * (1 + lams * ph / (1 - ph)) := by
  subst elams ejps eds
  grind

/-- Four thirds of the ratio of the solid resin's shear modulus to the porous resin's bulk modulus, 4·gm·jps/3, equals (4·gm/(3·km) + ph)/(1 − ph). -/
theorem resin_shear_to_porous_bulk_modulus_ratio (km gm ph jps : ℝ) (hkm : 0 < km) (hgm : 0 < gm) (hph : 0 < ph) (hne : 1 - ph ≠ 0)
    (ejps : jps = (1 / km + 3 * ph / (4 * gm)) / (1 - ph)) :
    4 * gm * jps / 3 = (4 * gm / (3 * km) + ph) / (1 - ph) := by
  subst ejps
  field_simp

end TheLevinRelationAndPoreCompliance
